import Mathlib

/-!
# Paraxial surface identities for the Seidel sums of a symmetric lens

A lens, rotationally symmetric about the z axis and mirror-symmetric about its aperture stop, images at magnification −1. The theorems are paraxial identities for one refracting surface, with curvature csf (positive when the centre lies toward +z) and positive refractive indices nin before and nout after it.

The marginal ray (from the axial object point through the stop rim) has height ym and slopes um before, ump after refraction. The chief ray (through the stop centre) correspondingly has ych, uch, uchp. Slopes are z-derivatives of height. Paraxial refraction conserves Am = nin·(um + ym·csf) and Ach = nin·(uch + ych·csf).

The changes on refraction are Ds = ump/nout − um/nin, Es = uchp/nout − uch/nin and Qs = 1/nout² − 1/nin². The Petzval term is Ps = csf·(1/nout − 1/nin), and the Lagrange invariant is Hs = Am·ych − Ach·ym.
-/

open Real

namespace ParaxialSurfaceIdentitiesForTheSeidel

/-- On refraction, the marginal ray's slope divided by the index changes by Ds = Am·Qs − ym·Ps. -/
theorem marginal_slope_over_index_change (nin nout csf ym um Am ump Ds Ps Qs : ℝ) (hnin : 0 < nin) (hnout : 0 < nout)
    (eAm : Am = nin * (um + ym * csf)) (eump : ump = Am / nout - ym * csf)
    (eDs : Ds = ump / nout - um / nin) (ePs : Ps = csf * (1 / nout - 1 / nin))
    (eQs : Qs = 1 / nout ^ 2 - 1 / nin ^ 2) :
    Ds = Am * Qs - ym * Ps := by
  subst eQs ePs eDs eump eAm
  field_simp
  ring

/-- On refraction, the chief ray's slope divided by the index changes by Es = Ach·Qs − ych·Ps. -/
theorem chief_slope_over_index_change (nin nout csf ych uch Ach uchp Es Ps Qs : ℝ) (hnin : 0 < nin) (hnout : 0 < nout)
    (eAch : Ach = nin * (uch + ych * csf)) (euchp : uchp = Ach / nout - ych * csf)
    (eEs : Es = uchp / nout - uch / nin) (ePs : Ps = csf * (1 / nout - 1 / nin))
    (eQs : Qs = 1 / nout ^ 2 - 1 / nin ^ 2) :
    Es = Ach * Qs - ych * Ps := by
  subst eQs ePs eEs euchp eAch
  field_simp
  ring

/-- At one surface, Am times the Seidel distortion term equals Ach times the sum of the astigmatism term Ach²·ym·Ds and the Petzval contribution Hs²·Ps. All three terms are written without the common minus sign of the Seidel sums. -/
theorem distortion_term_related_to_astigmatism_and_petzval_terms (nin nout csf ym um ych uch Ach Am ump Ds Hs Ps Qs : ℝ) (hnin : 0 < nin)
    (hnout : 0 < nout) (eAch : Ach = nin * (uch + ych * csf))
    (eAm : Am = nin * (um + ym * csf)) (eump : ump = Am / nout - ym * csf)
    (eDs : Ds = ump / nout - um / nin) (eHs : Hs = Am * ych - Ach * ym)
    (ePs : Ps = csf * (1 / nout - 1 / nin)) (eQs : Qs = 1 / nout ^ 2 - 1 / nin ^ 2) :
    Am * Ach * (Ach ^ 2 * ym * Qs + ych * Ps * (Am * ych - 2 * Ach * ym)) = Ach * (Ach ^ 2 * ym * Ds + Hs ^ 2 * Ps) := by
  subst eQs ePs eHs eDs eump eAm eAch
  field_simp
  ring

/-- At the mirror partner of a surface, with curvature −csf and incident index nout, a marginal ray arriving at height ym with slope −ump has the refraction invariant −Am. -/
theorem marginal_refraction_invariant_reverses_at_mirror_surface (nin nout csf ym um Am ump : ℝ) (hnin : 0 < nin) (hnout : 0 < nout)
    (eAm : Am = nin * (um + ym * csf)) (eump : ump = Am / nout - ym * csf) :
    nout * ((-ump) + ym * (-csf)) = -Am := by
  subst eump eAm
  field_simp
  ring

/-- At the mirror partner of a surface, with curvature −csf and incident index nout, a chief ray arriving at height −ych with slope uchp has the same refraction invariant Ach. -/
theorem chief_refraction_invariant_unchanged_at_mirror_surface (nin nout csf ych uch Ach uchp : ℝ) (hnin : 0 < nin) (hnout : 0 < nout)
    (eAch : Ach = nin * (uch + ych * csf)) (euchp : uchp = Ach / nout - ych * csf) :
    nout * (uchp + (-ych) * (-csf)) = Ach := by
  subst euchp eAch
  field_simp
  ring

/-- At one surface, the changes of slope over index for the chief and marginal rays are related by Am·Es = Ach·Ds − Hs·Ps. -/
theorem chief_and_marginal_changes_linked_by_lagrange_invariant (nin nout csf ym um ych uch Ach Am ump Ds uchp Es Hs Ps : ℝ) (hnin : 0 < nin)
    (hnout : 0 < nout) (eAch : Ach = nin * (uch + ych * csf))
    (eAm : Am = nin * (um + ym * csf)) (eump : ump = Am / nout - ym * csf)
    (eDs : Ds = ump / nout - um / nin) (euchp : uchp = Ach / nout - ych * csf)
    (eEs : Es = uchp / nout - uch / nin) (eHs : Hs = Am * ych - Ach * ym)
    (ePs : Ps = csf * (1 / nout - 1 / nin)) :
    Am * Es = Ach * Ds - Hs * Ps := by
  subst ePs eHs eEs euchp eDs eump eAm eAch
  ring

/-- On refraction, the product of the marginal and chief ray slopes changes by Ach·(Ds − ym·Ps) − Hs·Ps. -/
theorem slope_product_change_on_refraction (nin nout csf ym um ych uch Ach Am ump Ds Hs Ps uchp : ℝ) (hnin : 0 < nin)
    (hnout : 0 < nout) (eAch : Ach = nin * (uch + ych * csf))
    (eAm : Am = nin * (um + ym * csf)) (eump : ump = Am / nout - ym * csf)
    (eDs : Ds = ump / nout - um / nin) (eHs : Hs = Am * ych - Ach * ym)
    (ePs : Ps = csf * (1 / nout - 1 / nin)) (euchp : uchp = Ach / nout - ych * csf) :
    ump * uchp - um * uch = Ach * (Ds - ym * Ps) - Hs * Ps := by
  subst euchp ePs eHs eDs eump eAm eAch
  field_simp
  ring

end ParaxialSurfaceIdentitiesForTheSeidel
